import Mathlib

/-!
# One-loop renormalisation flow of the φ⁴ model: fixed point, running coupling and correlation length

Wilson's one-loop recursion relations (sharp cutoff Λ, potential rφ²/2 + u(φ²)², nn field components, dimension d = 4−ee) read dx/dl = 2x + 4(nn+2)g/(1+x) and dg/dl = ee·g − 4(nn+8)g²/(1+x)². Here l is the logarithm of the length rescaling factor, x = r/Λ², and g = K·u/Λ^ee, with K the unit sphere's area over (2π)^d. Their nontrivial fixed point is (xs, gs); av = p·ee/2 with p = (nn+2)/(nn+8).

For small ee, the scaled coupling 4(nn+8)g/ee follows a logistic flow; v is its starting value, vl its value at l, and Qg the denominator of vl. The model takes the small-ee flow at ee = 1 and stops when x is at distance 1 from the critical trajectory. The starting distance τ₀ and correlation length ξ then obey ln τ₀ = −2·ln(1+k) + p·ln(1+v·k), where k = ξΛ−1.
-/

open Real

namespace OneLoopRenormalisationFlowOfThe

/-- At xs = −av/(1+av) and gs = ee/(4(nn+8)(1+av)²), the rescaling term 2·xs cancels the one-loop term 4(nn+2)·gs/(1+xs), so dx/dl vanishes. -/
theorem mass_flow_vanishes_at_fixed_point (nn ee av gs xs : ℝ) (hnn : 0 < nn) (hee : 0 < ee) (hne : 1 + xs ≠ 0)
    (eav : av = (nn + 2) * ee / (2 * (nn + 8)))
    (egs : gs = ee / (4 * (nn + 8) * (1 + av) ^ 2)) (exs : xs = (-av) / (1 + av)) :
    2 * xs = (-4) * (nn + 2) * gs / (1 + xs) := by
  subst exs egs eav
  field_simp
  ring

/-- At the same point (xs, gs), the rescaling term ee·gs equals the one-loop term 4(nn+8)·gs²/(1+xs)², so dg/dl vanishes. -/
theorem coupling_flow_vanishes_at_fixed_point (nn ee av gs xs : ℝ) (hnn : 0 < nn) (hee : 0 < ee) (hne : (1 + xs) ^ 2 ≠ 0)
    (eav : av = (nn + 2) * ee / (2 * (nn + 8)))
    (egs : gs = ee / (4 * (nn + 8) * (1 + av) ^ 2)) (exs : xs = (-av) / (1 + av)) :
    ee * gs = 4 * (nn + 8) * gs ^ 2 / (1 + xs) ^ 2 := by
  subst exs egs eav
  field_simp
  ring

/-- The running coupling vl = v·exp(ee·l)/Qg, with Qg = 1 + v·(exp(ee·l) − 1), satisfies d(vl)/dl = ee·vl·(1 − vl) for l > 0. -/
theorem running_coupling_solves_logistic_flow (l ee v Qg vl : ℝ) (hl : 0 < l) (hee : 0 < ee) (hv : 0 < v) (hne : Qg ≠ 0)
    (hne1 : 1 + v * (exp (ee * l) - 1) ≠ 0) (eQg : Qg = 1 + v * (exp (ee * l) - 1))
    (evl : vl = v * exp (ee * l) / Qg) :
    deriv (fun l ↦ v * exp (ee * l) / (1 + v * (exp (ee * l) - 1))) l = ee * vl * (1 - vl) := by
  subst evl eQg
  have hder : HasDerivAt (fun l ↦ v * exp (ee * l) / (1 + v * (exp (ee * l) - 1))) _ l :=
    (((hasDerivAt_id' _).const_mul ee).exp.const_mul v).fun_div (((((hasDerivAt_id' _).const_mul ee).exp.sub_const 1).const_mul v).const_add 1) hne1
  rw [hder.deriv]
  field_simp

/-- At fixed starting coupling v and for k > 0, the expression for ln τ₀ satisfies −(1+k)·∂(ln τ₀)/∂k = 2 − p·v·(1+k)/(1+v·k). The left side is minus the derivative of ln τ₀ with respect to ln ξ. -/
theorem log_derivative_of_critical_distance_in_correlation_length (v p k : ℝ) (hv : 0 < v) (hp : 0 < p) (hk : 0 < k) :
    (-(1 + k)) * deriv (fun k ↦ (-2) * log (1 + k) + p * log (1 + v * k)) k = 2 - p * v * (1 + k) / (1 + v * k) := by
  have hder : HasDerivAt (fun k ↦ (-2) * log (1 + k) + p * log (1 + v * k)) _ k :=
    ((((hasDerivAt_id' _).const_add 1).log (by positivity)).const_mul (-2)).fun_add (((((hasDerivAt_id' _).const_mul v).const_add 1).log (by positivity)).const_mul p)
  rw [hder.deriv]
  field_simp
  ring

/-- At fixed k > 0, that is at fixed correlation length, the expression for ln τ₀ changes with the starting coupling according to v·∂(ln τ₀)/∂v = p·v·k/(1+v·k). -/
theorem log_derivative_of_critical_distance_in_coupling (v p k : ℝ) (hv : 0 < v) (hp : 0 < p) (hk : 0 < k) :
    v * deriv (fun v ↦ (-2) * log (1 + k) + p * log (1 + v * k)) v = p * v * k / (1 + v * k) := by
  have hder : HasDerivAt (fun v ↦ (-2) * log (1 + k) + p * log (1 + v * k)) _ v :=
    (((((hasDerivAt_id' _).mul_const k).const_add 1).log (by positivity)).const_mul p).const_add ((-2) * log (1 + k))
  rw [hder.deriv]
  ring

end OneLoopRenormalisationFlowOfThe
